import Mathlib

/-!
# Non-adiabatic coupling and slope difference at a Landau–Zener curve crossing

Two colliding atoms have two orthonormal diabatic states without derivative coupling, whose energies V₁ and V₂ cross linearly at the internuclear distance Rₓ. With z = R − Rₓ, their difference is V₁ − V₂ = −f·z, where f > 0 is the difference of the forces, F₁ − F₂. H > 0 is the constant off-diagonal element of the Hamiltonian. The adiabatic states are mixtures with angle θ = π/4 − arctan(−f·z/(2H))/2, and their smallest gap is 2H. The non-adiabatic coupling is dθ/dz. The symbol vv is ħ times the radial speed of the nuclei, so nuclear motion gives an off-diagonal element of modulus vv·|dθ/dz|.

In the last theorem, an ionic curve d − a/x crosses a flat covalent curve at zero energy. Here x is the internuclear distance, a = e²/(4πε₀), and d > 0 is the height of the ionic limit above the covalent curve.
-/

open Real

namespace NonAdiabaticCouplingAndSlopeDifference

/-- Outside the crossing (z > 0), the derivative of the mixing angle with respect to z, which is the non-adiabatic coupling, equals the Lorentzian H·f/(f²z² + 4H²). -/
theorem mixing_angle_derivative_is_lorentzian (H f z : ℝ) (hH : 0 < H) (hf : 0 < f) (hz : 0 < z) :
    deriv (fun z ↦ π / 4 - arctan ((-f) * z / (2 * H)) / 2) z = H * f / (f ^ 2 * z ^ 2 + 4 * H ^ 2) := by
  have hder : HasDerivAt (fun z ↦ π / 4 - arctan ((-f) * z / (2 * H)) / 2) _ z :=
    ((((hasDerivAt_id' _).const_mul (-f)).div_const (2 * H)).arctan.div_const 2).const_sub (π / 4)
  rw [hder.deriv]
  field_simp
  ring

/-- At z = 2H/f the Lorentzian coupling equals f/(8H), half of its height f/(4H) at the crossing. -/
theorem lorentzian_coupling_at_half_width (H f : ℝ) (hH : 0 < H) (hf : 0 < f) :
    H * f / (f ^ 2 * (2 * H / f) ^ 2 + 4 * H ^ 2) = f / (8 * H) := by
  field_simp
  ring

/-- At the crossing (z = 0), the gap 2H divided by vv times the Lorentzian coupling equals 8H²/(vv·f). -/
theorem gap_to_motional_coupling_ratio_at_crossing (H f vv : ℝ) (hH : 0 < H) (hf : 0 < f) (hvv : 0 < vv)
    (hne : vv * (H * f / (f ^ 2 * 0 ^ 2 + 4 * H ^ 2)) ≠ 0)
    (hne1 : f ^ 2 * 0 ^ 2 + 4 * H ^ 2 ≠ 0) :
    2 * H / (vv * (H * f / (f ^ 2 * 0 ^ 2 + 4 * H ^ 2))) = 8 * H ^ 2 / (vv * f) := by
  field_simp
  ring

/-- At the distance x = a/d, where it crosses the flat covalent curve, the ionic curve d − a/x has slope d²/a. -/
theorem ionic_curve_slope_at_crossing (a d : ℝ) (ha : 0 < a) (hd : 0 < d) :
    deriv (fun x ↦ d - a / x) (a / d) = d ^ 2 / a := by
  have hder : HasDerivAt (fun x ↦ d - a / x) _ (a / d) :=
    ((hasDerivAt_const _ a).fun_div (hasDerivAt_id' _) (by positivity)).const_sub d
  rw [hder.deriv]
  field_simp
  ring

end NonAdiabaticCouplingAndSlopeDifference
